import Mathlib

/-!
# Ge Exchange Between the Top Two Layers of a Growing Si Crystal

A complete layer of pure Si is laid at time 0 on a crystal layer that holds some Ge. Ge then exchanges with Si between the covered layer and the new surface layer, which have equally many sites. Ge is arranged randomly within each layer, exchange partners are random, no Ge enters or leaves the two layers, and the rate constants do not change.

p and q are the rate constants (probability per unit time for a Ge atom with a Si partner) of upward and downward exchange. n is the fraction of sites in the covered layer that hold Ge at time 0. x is the share of this Ge that is in the surface layer, u is the same share at time t in the dilute limit n → 0, and t is the time since the Si layer was laid.
-/

open Real

namespace GeExchangeBetweenTheTopTwo

/-- The net rate at which the surface share x changes, upward minus downward exchange, equals the linear expression p − (p + q)x minus the term n(p − q)x(1 − x). -/
theorem net_exchange_rate_eq_linear_sub_ge_fraction_term (p q x n : ℝ) (hp : 0 < p) (hq : 0 < q) (hx : 0 < x) (hn : 0 < n) :
    p * (1 - x) * (1 - n * x) - q * x * (1 - n * (1 - x)) = p - (p + q) * x - n * (p - q) * x * (1 - x) := by
  ring

/-- The surface share u = p/(p + q) · (1 − exp(−(p + q)t)) satisfies the rate equation of the dilute limit, du/dt = p − (p + q)u. -/
theorem surface_share_satisfies_dilute_rate_equation (p q t u : ℝ) (hp : 0 < p) (hq : 0 < q) (ht : 0 < t)
    (eu : u = p / (p + q) * (1 - exp ((-(p + q)) * t))) :
    deriv (fun t ↦ p / (p + q) * (1 - exp ((-(p + q)) * t))) t = p - (p + q) * u := by
  subst eu
  have hder : HasDerivAt (fun t ↦ p / (p + q) * (1 - exp ((-(p + q)) * t))) _ t :=
    (((hasDerivAt_id' _).const_mul (-(p + q))).exp.const_sub 1).const_mul (p / (p + q))
  rw [hder.deriv]
  field_simp
  ring

/-- The derivative of the surface share p/(p + q) · (1 − exp(−(p + q)t)) with respect to the time t is p · exp(−(p + q)t). -/
theorem deriv_surface_share_eq_exponential (p q t : ℝ) (hp : 0 < p) (hq : 0 < q) (ht : 0 < t) :
    deriv (fun t ↦ p / (p + q) * (1 - exp ((-(p + q)) * t))) t = p * exp ((-(p + q)) * t) := by
  have hder : HasDerivAt (fun t ↦ p / (p + q) * (1 - exp ((-(p + q)) * t))) _ t :=
    (((hasDerivAt_id' _).const_mul (-(p + q))).exp.const_sub 1).const_mul (p / (p + q))
  rw [hder.deriv]
  field_simp

end GeExchangeBetweenTheTopTwo
